import Mathlib

/-!
# Identities for the LDA exchange surface energy of a Fermi-function density profile

A uniform positive background of density nb fills the half-space z < 0. It is neutralized by a spin-unpolarized electron gas with the prescribed density n(z) = nb f(x), where f(x) = 1/(1 + exp x). Here x = z/a is the coordinate normal to the surface in units of the profile width a > 0. In the local density approximation (LDA), the exchange energy per electron εx(n) is proportional to −n^(1/3). The exchange surface energy is then nb a |εx(nb)| I, with I = ∫ f (1 − f^(1/3)) dx over the whole axis. The variable u = f^(1/3) = (n/nb)^(1/3) is the cube root of the relative density. Substituting it gives I = ∫₀¹ 3u²/(1 + u + u²) du. The theorems are algebra and calculus steps for the profile and this integrand.
-/

open Real

namespace IdentitiesForTheLdaExchangeSurface

/-- The Fermi profile f(x) = 1/(1 + exp x) satisfies f(−x) = 1 − f(x): the relative density at −x equals the relative density deficit at x. -/
theorem fermi_profile_reflection (x : ℝ) :
    1 / (1 + exp (-x)) = 1 - 1 / (1 + exp x) := by
  simp only [Real.exp_add, Real.exp_sub, Real.exp_neg]
  field_simp
  ring

/-- The derivative of the Fermi profile with respect to the scaled coordinate x is df/dx = −f(1 − f). -/
theorem fermi_profile_derivative (x : ℝ) :
    deriv (fun x ↦ 1 / (1 + exp x)) x = (-(1 / (1 + exp x))) * (1 - 1 / (1 + exp x)) := by
  have hder : HasDerivAt (fun x ↦ 1 / (1 + exp x)) _ x :=
    (hasDerivAt_const _ 1).fun_div ((hasDerivAt_id' _).exp.const_add 1) (by positivity)
  rw [hder.deriv]
  field_simp
  ring

/-- For u = f^(1/3) > 0, the relative density deficit 1 − f = 1 − u³ factors as (1 − u)(1 + u + u²). -/
theorem density_deficit_factorization (u : ℝ) (hu : 0 < u) :
    (1 - u) * (1 + u + u ^ 2) = 1 - u ^ 3 := by
  ring

/-- For u > 0, the integrand 3u²/(1 + u + u²) of the LDA exchange surface energy equals 3 − (3/2)(2u + 1)/(1 + u + u²) − (3/2)/(1 + u + u²). -/
theorem lda_exchange_surface_integrand_split (u : ℝ) (hu : 0 < u) :
    3 * u ^ 2 / (1 + u + u ^ 2) = 3 - 3 / 2 * (2 * u + 1) / (1 + u + u ^ 2) - 3 / 2 / (1 + u + u ^ 2) := by
  field_simp
  ring

end IdentitiesForTheLdaExchangeSurface
